import Mathlib

/-!
# Stretching a four-point probe: tip sensitivities of equal magnitude

Four point contacts stand in line on an infinite, uniform, thin conducting sheet, at positions x₁ < x₂ < x₃ < x₄ with equal spacing a > 0. Current enters at tip 1 and leaves at tip 4. The voltage between tips 2 and 3 is proportional to f = ln(r₁₃r₂₄/(r₁₂r₃₄)), where rᵢⱼ is the distance between tips i and j.

Let cᵢ = ∂f/∂xᵢ at equal spacing. By reflection symmetry, c₄ = −c₁ and c₃ = −c₂. Stretching the probe by a factor 1 + η about its centre then changes f, to first order, by η · (−a)(3c₁ + c₂). Since f depends only on ratios of distances, this change must be zero.

The theorems evaluate the coefficient (−a)(3c₁ + c₂) for c₁ = 1/(2a) and a trial value of c₂ with the same magnitude, once for each sign.
-/

open Real

namespace StretchingAFourPointProbeTip

/-- For c₁ = 1/(2a) and the trial value c₂ = −1/(2a), the stretch coefficient (−a)(3c₁ + c₂) equals −1. -/
theorem stretch_coefficient_of_opposite_sensitivities (a : ℝ) (ha : 0 < a) :
    (-a) * (3 / (2 * a) - 1 / (2 * a)) = -1 := by
  field_simp
  ring

/-- For c₁ = 1/(2a) and the trial value c₂ = +1/(2a), the stretch coefficient (−a)(3c₁ + c₂) equals −2. -/
theorem stretch_coefficient_of_equal_sensitivities (a : ℝ) (ha : 0 < a) :
    (-a) * (3 / (2 * a) + 1 / (2 * a)) = -2 := by
  field_simp
  ring

end StretchingAFourPointProbeTip
